import Mathlib

/-!
# Elastic energy and strain penalty of coherent InGaN wells on the m-plane and the c-plane

A hexagonal, linearly elastic InₓGa₁₋ₓN well is coherent with unstrained GaN. Axes 1, 2, 3 lie along a, the m-plane normal and c. Shears vanish; tension is positive. The stiffnesses c11, c12, c13, c33 are taken positive and independent of the indium fraction x. By Vegard's law, the misfits are ha·x along a and hc·x along c. Coherency constrains the elastic strains: e1=−ha·x, e3=−hc·x on the m-plane; e1=e2=−ha·x on the c-plane.

Wfull is the elastic energy density and Wms its minimum over e2, reached at e2m. Asym, Bsym, Dsym are the effective m-plane moduli, Kms=Asym·ha²+Bsym·hc²+2·Dsym·ha·hc, Msym is the c-plane biaxial modulus, and v the volume per cation. The compliances S11, S12, S13, S33 are given by formulas in the stiffnesses, with Qs=c33(c11+c12)−2c13² and Js=c11/((c11−c12)Qs). The m-plane well's stresses along axes 1 and 3 are sg1 and sg3.
-/

open Real

namespace ElasticEnergyAndStrainPenaltyOf

/-- At fixed e1 and e3, the derivative of the elastic energy density with respect to the strain e2 along the m-plane normal is c11·(e2 − e2m), where e2m = −(c12·e1 + c13·e3)/c11. -/
theorem energy_density_deriv_e2 (c11 c12 c13 c33 e1 e2 e3 e2m : ℝ) (hc11 : 0 < c11) (hc12 : 0 < c12) (hc13 : 0 < c13)
    (hc33 : 0 < c33) (ee2m : e2m = (-(c12 * e1 + c13 * e3)) / c11) :
    deriv (fun e2 ↦ (c11 * (e1 ^ 2 + e2 ^ 2) + c33 * e3 ^ 2 + 2 * c12 * e1 * e2 + 2 * c13 * (e1 + e2) * e3) / 2) e2 = c11 * (e2 - e2m) := by
  subst ee2m
  have hder : HasDerivAt (fun e2 ↦ (c11 * (e1 ^ 2 + e2 ^ 2) + c33 * e3 ^ 2 + 2 * c12 * e1 * e2 + 2 * c13 * (e1 + e2) * e3) / 2) _ e2 :=
    (((((((hasDerivAt_id' _).fun_pow 2).const_add (e1 ^ 2)).const_mul c11).add_const (c33 * e3 ^ 2)).fun_add ((hasDerivAt_id' _).const_mul (2 * c12 * e1))).fun_add ((((hasDerivAt_id' _).const_add e1).const_mul (2 * c13)).mul_const e3)).div_const 2
  rw [hder.deriv]
  field_simp
  ring

/-- The elastic energy density Wfull equals Wms = (Asym·e1² + Bsym·e3² + 2·Dsym·e1·e3)/2 plus the square term c11·(e2 − e2m)²/2. -/
theorem m_plane_energy_completed_square (c11 c12 c13 c33 e1 e2 e3 Wfull Asym Bsym Dsym Wms e2m : ℝ) (hc11 : 0 < c11)
    (hc12 : 0 < c12) (hc13 : 0 < c13) (hc33 : 0 < c33)
    (eWfull : Wfull = (c11 * (e1 ^ 2 + e2 ^ 2) + c33 * e3 ^ 2 + 2 * c12 * e1 * e2 + 2 * c13 * (e1 + e2) * e3) / 2)
    (eAsym : Asym = c11 - c12 ^ 2 / c11) (eBsym : Bsym = c33 - c13 ^ 2 / c11)
    (eDsym : Dsym = c13 * (1 - c12 / c11))
    (eWms : Wms = (Asym * e1 ^ 2 + Bsym * e3 ^ 2 + 2 * Dsym * e1 * e3) / 2)
    (ee2m : e2m = (-(c12 * e1 + c13 * e3)) / c11) :
    Wfull = Wms + c11 * (e2 - e2m) ^ 2 / 2 := by
  subst ee2m eWms eDsym eBsym eAsym eWfull
  field_simp
  ring

/-- At e2 = e2m, the elastic energy density equals the m-plane energy density Wms. -/
theorem m_plane_energy_at_relaxed_strain (c11 c12 c13 c33 e1 e3 Asym Bsym Dsym Wms e2m : ℝ) (hc11 : 0 < c11) (hc12 : 0 < c12)
    (hc13 : 0 < c13) (hc33 : 0 < c33) (eAsym : Asym = c11 - c12 ^ 2 / c11)
    (eBsym : Bsym = c33 - c13 ^ 2 / c11) (eDsym : Dsym = c13 * (1 - c12 / c11))
    (eWms : Wms = (Asym * e1 ^ 2 + Bsym * e3 ^ 2 + 2 * Dsym * e1 * e3) / 2)
    (ee2m : e2m = (-(c12 * e1 + c13 * e3)) / c11) :
    (c11 * (e1 ^ 2 + e2m ^ 2) + c33 * e3 ^ 2 + 2 * c12 * e1 * e2m + 2 * c13 * (e1 + e2m) * e3) / 2 = Wms := by
  subst ee2m eWms eDsym eBsym eAsym
  field_simp
  ring

/-- For equal in-plane strains e2 = e1, as on the c-plane, the elastic energy density equals Msym·e1² plus the square term c33·(e3 + 2·c13·e1/c33)²/2. -/
theorem c_plane_energy_completed_square (c11 c12 c13 c33 e1 e3 Msym : ℝ) (hc11 : 0 < c11) (hc12 : 0 < c12) (hc13 : 0 < c13)
    (hc33 : 0 < c33) (eMsym : Msym = c11 + c12 - 2 * c13 ^ 2 / c33) :
    (c11 * (e1 ^ 2 + e1 ^ 2) + c33 * e3 ^ 2 + 2 * c12 * e1 * e1 + 2 * c13 * (e1 + e1) * e3) / 2 = Msym * e1 ^ 2 + c33 * (e3 + 2 * c13 * e1 / c33) ^ 2 / 2 := by
  subst eMsym
  field_simp
  ring

/-- With e1 = −ha·x and e3 = −hc·x, the derivative with respect to x of the m-plane elastic energy per cation, which is the strain penalty for indium, equals v·Kms·x. -/
theorem m_plane_strain_penalty_linear_in_x (c11 c12 c13 c33 ha hc v x Asym Bsym Dsym Kms : ℝ) (hc11 : 0 < c11) (hc12 : 0 < c12)
    (hc13 : 0 < c13) (hc33 : 0 < c33) (hha : 0 < ha) (hhc : 0 < hc) (hv : 0 < v) (hx : 0 < x)
    (eAsym : Asym = c11 - c12 ^ 2 / c11) (eBsym : Bsym = c33 - c13 ^ 2 / c11)
    (eDsym : Dsym = c13 * (1 - c12 / c11))
    (eKms : Kms = Asym * ha ^ 2 + Bsym * hc ^ 2 + 2 * Dsym * ha * hc) :
    deriv (fun x ↦ v * (((c11 - c12 ^ 2 / c11) * ((-ha) * x) ^ 2 + (c33 - c13 ^ 2 / c11) * ((-hc) * x) ^ 2 + 2 * (c13 * (1 - c12 / c11)) * ((-ha) * x) * ((-hc) * x)) / 2)) x = v * Kms * x := by
  subst eKms eDsym eBsym eAsym
  have hder : HasDerivAt (fun x ↦ v * (((c11 - c12 ^ 2 / c11) * ((-ha) * x) ^ 2 + (c33 - c13 ^ 2 / c11) * ((-hc) * x) ^ 2 + 2 * (c13 * (1 - c12 / c11)) * ((-ha) * x) * ((-hc) * x)) / 2)) _ x :=
    (((((((hasDerivAt_id' _).const_mul (-ha)).fun_pow 2).const_mul (c11 - c12 ^ 2 / c11)).fun_add ((((hasDerivAt_id' _).const_mul (-hc)).fun_pow 2).const_mul (c33 - c13 ^ 2 / c11))).fun_add ((((hasDerivAt_id' _).const_mul (-ha)).const_mul (2 * (c13 * (1 - c12 / c11)))).fun_mul ((hasDerivAt_id' _).const_mul (-hc)))).div_const 2).const_mul v
  rw [hder.deriv]
  ring

/-- The stresses sg1 = −x·(S33·ha − S13·hc)/Js and sg3 = −x·(S11·hc − S13·ha)/Js satisfy the m-plane coherency condition along a: S11·sg1 + S13·sg3 = −ha·x. -/
theorem m_plane_stresses_satisfy_coherency_along_a (c11 c12 c13 c33 ha hc x Qs S11 S13 Js S33 sg1 sg3 : ℝ) (hc11 : 0 < c11) (hc12 : 0 < c12)
    (hc13 : 0 < c13) (hc33 : 0 < c33) (hha : 0 < ha) (hhc : 0 < hc) (hx : 0 < x)
    (hne : (c11 - c12) * Qs ≠ 0) (hne1 : Qs ≠ 0) (hne2 : Js ≠ 0)
    (eQs : Qs = c33 * (c11 + c12) - 2 * c13 ^ 2)
    (eS11 : S11 = (c11 * c33 - c13 ^ 2) / ((c11 - c12) * Qs)) (eS13 : S13 = (-c13) / Qs)
    (eJs : Js = c11 / ((c11 - c12) * Qs)) (eS33 : S33 = (c11 + c12) / Qs)
    (esg1 : sg1 = (-x) * (S33 * ha - S13 * hc) / Js)
    (esg3 : sg3 = (-x) * (S11 * hc - S13 * ha) / Js) :
    S11 * sg1 + S13 * sg3 = (-ha) * x := by
  subst esg3 esg1 eS33 eJs eS13 eS11 eQs
  grind

/-- The determinant S11·S33 − S13² of the in-plane compliance block of the m-plane well equals Js. -/
theorem m_plane_compliance_determinant (c11 c12 c13 c33 Qs Js S11 S13 S33 : ℝ) (hc11 : 0 < c11) (hc12 : 0 < c12)
    (hc13 : 0 < c13) (hc33 : 0 < c33) (hne : (c11 - c12) * Qs ≠ 0) (hne1 : Qs ≠ 0)
    (eQs : Qs = c33 * (c11 + c12) - 2 * c13 ^ 2) (eJs : Js = c11 / ((c11 - c12) * Qs))
    (eS11 : S11 = (c11 * c33 - c13 ^ 2) / ((c11 - c12) * Qs)) (eS13 : S13 = (-c13) / Qs)
    (eS33 : S33 = (c11 + c12) / Qs) :
    S11 * S33 - S13 ^ 2 = Js := by
  subst eS33 eS13 eS11 eJs eQs
  grind

/-- The reciprocal of the compliance sum S11 + S12 = c33/Qs equals the c-plane biaxial modulus Msym = c11 + c12 − 2·c13²/c33. -/
theorem inverse_compliance_sum_eq_biaxial_modulus (c11 c12 c13 c33 Msym Qs S11 S12 : ℝ) (hc11 : 0 < c11) (hc12 : 0 < c12) (hc13 : 0 < c13)
    (hc33 : 0 < c33) (hne : (c11 - c12) * Qs ≠ 0) (hne1 : Qs ≠ 0) (hne2 : S11 + S12 ≠ 0)
    (eMsym : Msym = c11 + c12 - 2 * c13 ^ 2 / c33)
    (eQs : Qs = c33 * (c11 + c12) - 2 * c13 ^ 2)
    (eS11 : S11 = (c11 * c33 - c13 ^ 2) / ((c11 - c12) * Qs)) (eS12 : S12 = c33 / Qs - S11) :
    1 / (S11 + S12) = Msym := by
  subst eS12 eS11 eQs eMsym
  grind

end ElasticEnergyAndStrainPenaltyOf
